import Mathlib

/-!
# Layer count and lateral shift per repeat in layered (GeTe)ₙ(Sb₂Te₃)ₘ

A layered Ge–Sb–Te crystal is a periodic stack of close-packed atomic planes sharing one triangular net. Per cell of the net, its shortest repeat contains n formula units of GeTe and m of Sb₂Te₃, and so has 2n + 5m layers. Each layer is shifted laterally from the one below by +s or −s, where s joins a site to a triangle centre. A multiple of s is a net vector exactly when its coefficient is divisible by 3. In unbroken ABC stacking all steps are +s. If nu steps per repeat are reversed, with the same pattern in every repeat, the shift across a repeat is (2n + 5m − 2·nu)s. The counts n, m and nu are integers in the crystal; the theorems are algebraic identities stated for real numbers.
-/

open Real

namespace LayerCountAndLateralShiftPer

/-- The number of layers in a repeat, 2n + 5m, equals 3(n + 2m) minus the number of formula units, n + m. -/
theorem layers_per_repeat_eq_three_times_sub_formula_units (n m : ℝ) :
    2 * n + 5 * m = 3 * (n + 2 * m) - (n + m) := by
  ring

/-- With nu reversed steps, the lateral shift across a repeat in units of s, 2n + 5m − 2·nu, equals nu − (n + m) plus 3(n + 2m − nu). -/
theorem lateral_shift_eq_reversed_steps_sub_formula_units_add_three_times (n m nu : ℝ) :
    2 * n + 5 * m - 2 * nu = nu - (n + m) + 3 * (n + 2 * m - nu) := by
  ring

end LayerCountAndLateralShiftPer
